import Mathlib

/-!
# Island formation from a single pulse of Ru adatoms on graphite

Ru adatoms are deposited all at once on a uniform graphite terrace; none arrive later or desorb. Two adatoms that meet form a dimer, and islands of two or more atoms capture further adatoms. Islands do not move, dissociate or merge. The rates are mean-field, with the same capture number for adatoms and all islands.

M is the number of adatoms and islands together per unit area, and m0 is its initial value, when all objects are single adatoms. t is not the time but the capture clock, the time integral of K·n, where n is the adatom density and K is the capture number times the adatom diffusivity. Dimers form at the rate K·n² per unit area, or at half this rate where stated. Densities written as functions of t are divided by m0.
-/

open Real

namespace IslandFormationFromASinglePulse

/-- The derivative of the island density M·ln(m0/M) with respect to the total density M is −(1 − ln(m0/M)), which is minus the fraction of adatoms among all objects. -/
theorem deriv_island_density_wrt_total_density (M m0 : ℝ) (hM : 0 < M) (hm0 : 0 < m0) :
    deriv (fun M ↦ M * log (m0 / M)) M = -(1 - log (m0 / M)) := by
  have hder : HasDerivAt (fun M ↦ M * log (m0 / M)) _ M :=
    (hasDerivAt_id' _).fun_mul (((hasDerivAt_const _ m0).fun_div (hasDerivAt_id' _) (by positivity)).log (by positivity))
  rw [hder.deriv]
  field_simp
  ring

/-- The adatom density (1 − t)·exp(−t) changes with the capture clock at a rate of minus twice itself minus the island density t·exp(−t). -/
theorem adatom_rate_equation_in_capture_clock (t : ℝ) (ht : 0 < t) :
    deriv (fun t ↦ (1 - t) * exp (-t)) t = (-2) * (1 - t) * exp (-t) - t * exp (-t) := by
  have hder : HasDerivAt (fun t ↦ (1 - t) * exp (-t)) _ t :=
    ((hasDerivAt_id' _).const_sub 1).fun_mul (hasDerivAt_id' _).fun_neg.exp
  rw [hder.deriv]
  ring

/-- With the dimer formation rate halved, the island density exp(−t/2)·sin(t/2) grows with the capture clock at half the adatom density exp(−t/2)·(cos(t/2) − sin(t/2)). -/
theorem island_rate_equation_for_halved_dimer_formation (t : ℝ) (ht : 0 < t) :
    deriv (fun t ↦ exp ((-t) / 2) * sin (t / 2)) t = exp ((-t) / 2) * (cos (t / 2) - sin (t / 2)) / 2 := by
  have hder : HasDerivAt (fun t ↦ exp ((-t) / 2) * sin (t / 2)) _ t :=
    ((hasDerivAt_id' _).fun_neg.div_const 2).exp.fun_mul ((hasDerivAt_id' _).div_const 2).sin
  rw [hder.deriv]
  ring

end IslandFormationFromASinglePulse
